import Mathlib

/-!
# Second-order energy levels of the quartic anharmonic oscillator

An oscillator has H = p²/2 + x²/2 + λx⁴ (ħ = m = 1). The energy and moments of level n are assumed expandable in λ. Here g is λ, and nv = n + 1/2 is the unperturbed energy. a20, a40, a60 are the unperturbed ⟨x²⟩, ⟨x⁴⟩, ⟨x⁶⟩; a21, a41 are the coefficients of λ in ⟨x²⟩, ⟨x⁴⟩. The coefficients of λ, λ² in the energy are c1, c2 (from moments) or e1, e2 (closed forms in n). Eg is the energy through second order. With M(r) = ⟨r|x⁴|n⟩ between harmonic states, Pn = 16[M(n+4)² − M(n−4)²] and Qn = 4[M(n+2)² − M(n−2)²]. The hypervirial moment recursion, the Hellmann–Feynman relation dE/dλ = ⟨x⁴⟩ and the Rayleigh–Schrödinger expressions are premises. The theorems check the subsequent algebra, treating n, nv and g as positive reals.
-/

open Real

namespace SecondOrderEnergyLevelsOfThe

/-- The moment recursion at order λ⁰ gives the unperturbed ⟨x⁶⟩ as (5/2)nv³ + (25/8)nv. -/
theorem unperturbed_sixth_moment (nv a20 a40 a60 : ℝ) (hnv : 0 < nv) (ea20 : a20 = nv)
    (ea40 : a40 = 3 / 2 * nv * a20 + 3 / 8) (ea60 : a60 = 5 / 3 * nv * a40 + 5 / 2 * a20) :
    a60 = 5 / 2 * nv ^ 3 + 25 / 8 * nv := by
  subst ea60 ea40 ea20
  ring

/-- The expression (3/2)(n + 1/2)² + 3/8 for the unperturbed ⟨x⁴⟩ equals the first-order energy coefficient e1 = (3/4)(2n² + 2n + 1). -/
theorem unperturbed_fourth_moment_eq_first_order_energy_coeff (n e1 : ℝ) (hn : 0 < n) (ee1 : e1 = 3 / 4 * (2 * n ^ 2 + 2 * n + 1)) :
    3 / 2 * (n + 1 / 2) * (n + 1 / 2) + 3 / 8 = e1 := by
  subst ee1
  ring

/-- The moment recursion through order λ, with the Hellmann–Feynman relation c1 = a40, gives the coefficient of λ in ⟨x⁴⟩ as −(17/2)nv³ − (67/8)nv. -/
theorem fourth_moment_first_order_coeff (nv a20 a40 c1 a21 a60 a41 : ℝ) (hnv : 0 < nv) (ea20 : a20 = nv)
    (ea40 : a40 = 3 / 2 * nv * a20 + 3 / 8) (ec1 : c1 = a40) (ea21 : a21 = c1 - 3 * a40)
    (ea60 : a60 = 5 / 3 * nv * a40 + 5 / 2 * a20)
    (ea41 : a41 = 3 / 2 * (nv * a21 + c1 * a20) - 5 / 2 * a60) :
    a41 = (-17) / 2 * nv ^ 3 - 67 / 8 * nv := by
  subst ea41 ea60 ea21 ec1 ea40 ea20
  ring

/-- The moment recursion, with the Hellmann–Feynman relations c1 = a40 and c2 = a41/2, gives the coefficient of λ² in the energy as −(17/4)nv³ − (67/16)nv. -/
theorem second_order_energy_coeff_from_moments (nv a20 a40 c1 a21 a60 a41 c2 : ℝ) (hnv : 0 < nv) (ea20 : a20 = nv)
    (ea40 : a40 = 3 / 2 * nv * a20 + 3 / 8) (ec1 : c1 = a40) (ea21 : a21 = c1 - 3 * a40)
    (ea60 : a60 = 5 / 3 * nv * a40 + 5 / 2 * a20)
    (ea41 : a41 = 3 / 2 * (nv * a21 + c1 * a20) - 5 / 2 * a60) (ec2 : c2 = a41 / 2) :
    c2 = (-17) / 4 * nv ^ 3 - 67 / 16 * nv := by
  subst ec2 ea41 ea60 ea21 ec1 ea40 ea20
  ring

/-- Half the coefficient of λ in ⟨x⁴⟩, written out from the moment recursion with unperturbed energy n + 1/2, equals e2 = −(34n³ + 51n² + 59n + 21)/8. -/
theorem moment_expression_eq_second_order_energy_coeff (n e2 : ℝ) (hn : 0 < n) (ee2 : e2 = (-(34 * n ^ 3 + 51 * n ^ 2 + 59 * n + 21)) / 8) :
    (3 / 2 * ((n + 1 / 2) * (3 / 2 * (n + 1 / 2) * (n + 1 / 2) + 3 / 8 - 3 * (3 / 2 * (n + 1 / 2) * (n + 1 / 2) + 3 / 8)) + (3 / 2 * (n + 1 / 2) * (n + 1 / 2) + 3 / 8) * (n + 1 / 2)) - 5 / 2 * (5 / 3 * (n + 1 / 2) * (3 / 2 * (n + 1 / 2) * (n + 1 / 2) + 3 / 8) + 5 / 2 * (n + 1 / 2))) / 2 = e2 := by
  subst ee2
  ring

/-- The combination Pn of squared matrix elements of x⁴ from level n to the levels n ± 4 reduces to the cubic 8(2n³ + 3n² + 7n + 3). -/
theorem paired_terms_four_levels_apart (n Pn : ℝ) (hn : 0 < n)
    (ePn : Pn = (n + 1) * (n + 2) * (n + 3) * (n + 4) - n * (n - 1) * (n - 2) * (n - 3)) :
    Pn = 8 * (2 * n ^ 3 + 3 * n ^ 2 + 7 * n + 3) := by
  subst ePn
  ring

/-- The combination Qn of squared matrix elements of x⁴ from level n to the levels n ± 2 reduces to the cubic 32n³ + 48n² + 52n + 18. -/
theorem paired_terms_two_levels_apart (n Qn : ℝ) (hn : 0 < n)
    (eQn : Qn = (2 * n + 3) ^ 2 * (n + 1) * (n + 2) - (2 * n - 1) ^ 2 * n * (n - 1)) :
    Qn = 32 * n ^ 3 + 48 * n ^ 2 + 52 * n + 18 := by
  subst eQn
  ring

/-- The second-order Rayleigh–Schrödinger sum, written as −Pn/64 − Qn/8, equals e2 = −(34n³ + 51n² + 59n + 21)/8. -/
theorem sum_over_states_eq_second_order_energy_coeff (n Pn Qn e2 : ℝ) (hn : 0 < n)
    (ePn : Pn = (n + 1) * (n + 2) * (n + 3) * (n + 4) - n * (n - 1) * (n - 2) * (n - 3))
    (eQn : Qn = (2 * n + 3) ^ 2 * (n + 1) * (n + 2) - (2 * n - 1) ^ 2 * n * (n - 1))
    (ee2 : e2 = (-(34 * n ^ 3 + 51 * n ^ 2 + 59 * n + 21)) / 8) :
    (-Pn) / 64 - Qn / 8 = e2 := by
  subst ee2 eQn ePn
  ring

/-- The expression [(2n − 1)n(n − 1) − (2n + 3)(n + 1)(n + 2)]/4, which the perturbed wavefunction gives for the coefficient of λ in ⟨x²⟩, equals −2·e1. -/
theorem second_moment_first_order_coeff_from_wavefunction (n e1 : ℝ) (hn : 0 < n) (ee1 : e1 = 3 / 4 * (2 * n ^ 2 + 2 * n + 1)) :
    ((2 * n - 1) * n * (n - 1) - (2 * n + 3) * (n + 1) * (n + 2)) / 4 = (-2) * e1 := by
  subst ee1
  ring

/-- The energies of levels n + 1 and n, each truncated at second order in the coupling g, differ by 1 + 3g(n + 1) − (3/4)g²(17(n + 1)² + 7). -/
theorem level_spacing_through_second_order (g n e1 e2 Eg : ℝ) (hg : 0 < g) (hn : 0 < n) (ee1 : e1 = 3 / 4 * (2 * n ^ 2 + 2 * n + 1))
    (ee2 : e2 = (-(34 * n ^ 3 + 51 * n ^ 2 + 59 * n + 21)) / 8)
    (eEg : Eg = n + 1 / 2 + g * e1 + g ^ 2 * e2) :
    n + 1 + 1 / 2 + g * (3 / 4 * (2 * (n + 1) ^ 2 + 2 * (n + 1) + 1)) + g ^ 2 * ((-(34 * (n + 1) ^ 3 + 51 * (n + 1) ^ 2 + 59 * (n + 1) + 21)) / 8) - Eg = 1 + 3 * g * (n + 1) - 3 / 4 * g ^ 2 * (17 * (n + 1) ^ 2 + 7) := by
  subst eEg ee2 ee1
  ring

end SecondOrderEnergyLevelsOfThe
